import Mathlib

/-!
# Silicon–hydrogen–chlorine equilibrium: SiCl₂ and the low-pressure limit

An ideal gas of H₂, HCl, SiCl₂ and SiH₄₋ₙClₙ (n = 0,…,4), fed as SiCl₄ in H₂, is in equilibrium with excess pure silicon at fixed temperature. All hydrogen and chlorine stay in the gas.

Kq is the equilibrium constant of Si(s) + 2 HCl ⇌ SiCl₂ + H₂. The mole fractions of HCl and H₂ are ys and hs, and ps is the total pressure divided by the standard pressure. The SiCl₂ mole fraction is Kq·ys²/hs.

As the pressure tends to zero at fixed feed, the SiH₄₋ₙClₙ vanish. In this limit Ms is the amount of H₂ and us the HCl/H₂ ratio, so the amounts of HCl and SiCl₂ are us·Ms and Kq·us²·Ms. At finite pressure, dl is the shortfall of SiCl₂ from its limiting amount, and Zn is the amount of one species SiH₄₋ₙClₙ.
-/

open Real

namespace SiliconHydrogenChlorineEquilibriumSiclAnd

/-- In Si(s) + n HCl ⇌ SiH₄₋ₙClₙ + (n − 2) H₂, the right side holds n hydrogen atoms, as the left side does. -/
theorem chlorosilane_formation_balances_hydrogen (n : ℝ) :
    4 - n + 2 * (n - 2) = n := by
  ring

/-- The SiCl₂ mole fraction Kq·ys²/hs satisfies the law of mass action for Si(s) + 2 HCl ⇌ SiCl₂ + H₂ at every positive pressure ps. -/
theorem sicl2_fraction_satisfies_mass_action_at_any_pressure (ys hs ps Kq : ℝ) (hys : 0 < ys) (hhs : 0 < hs) (hps : 0 < ps) (hKq : 0 < Kq) :
    Kq * ys ^ 2 / hs * ps * (hs * ps) / (ys * ps) ^ 2 = Kq := by
  field_simp

/-- The factor ys³/hs, which occurs in the equilibrium mole fraction of SiHCl₃, equals ys times the SiCl₂ mole fraction divided by Kq. -/
theorem sihcl3_factor_in_terms_of_sicl2_fraction (ys hs Kq : ℝ) (hys : 0 < ys) (hhs : 0 < hs) (hKq : 0 < Kq) :
    ys * (Kq * ys ^ 2 / hs) / Kq = ys ^ 3 / hs := by
  field_simp

/-- The factor ys⁴/hs², which occurs in the equilibrium mole fraction of SiCl₄, equals the square of the SiCl₂ mole fraction divided by Kq². -/
theorem sicl4_factor_in_terms_of_sicl2_fraction (ys hs Kq : ℝ) (hys : 0 < ys) (hhs : 0 < hs) (hKq : 0 < Kq) :
    (Kq * ys ^ 2 / hs) ^ 2 / Kq ^ 2 = ys ^ 4 / hs ^ 2 := by
  field_simp

/-- The expression Kq·u/(1 + 2·Kq·u) for the Si/Cl ratio of the gas in the low-pressure limit, with u = ys/hs, equals Kq·ys/(hs + 2·Kq·ys). -/
theorem limiting_si_cl_ratio_in_mole_fractions (ys hs Kq : ℝ) (hys : 0 < ys) (hhs : 0 < hs) (hKq : 0 < Kq) :
    Kq * (ys / hs) / (1 + 2 * Kq * (ys / hs)) = Kq * ys / (hs + 2 * Kq * ys) := by
  field_simp

/-- The amounts us·Ms + 2·dl − n·Zn of HCl, Kq·us²·Ms − dl of SiCl₂ and Zn of one species SiH₄₋ₙClₙ together hold as much chlorine as the limiting gas. -/
theorem shifted_amounts_conserve_chlorine (n us Kq Ms dl Zn : ℝ) (hus : 0 < us) (hKq : 0 < Kq) (hMs : 0 < Ms) (hdl : 0 < dl)
    (hZn : 0 < Zn) :
    us * Ms + 2 * dl - n * Zn + 2 * (Kq * us ^ 2 * Ms - dl) + n * Zn = us * Ms + 2 * Kq * us ^ 2 * Ms := by
  ring

/-- The amounts Ms − dl + (n − 2)·Zn of H₂, us·Ms + 2·dl − n·Zn of HCl and Zn of one species SiH₄₋ₙClₙ together hold as much hydrogen as the limiting gas. -/
theorem shifted_amounts_conserve_hydrogen (n us Ms dl Zn : ℝ) (hus : 0 < us) (hMs : 0 < Ms) (hdl : 0 < dl) (hZn : 0 < Zn) :
    2 * (Ms - dl + (n - 2) * Zn) + (us * Ms + 2 * dl - n * Zn) + (4 - n) * Zn = 2 * Ms + us * Ms := by
  ring

/-- For the amounts D = Kq·us²·Ms − dl of SiCl₂, M = Ms + dl of H₂ and Y = us·Ms − 2·dl of HCl, the mass-action residual D·M − Kq·Y² equals −dl·Ms·(1 − Kq·us·(4 + us)) − (1 + 4·Kq)·dl². -/
theorem sicl2_mass_action_residual_in_terms_of_shortfall (us Kq Ms dl : ℝ) (hus : 0 < us) (hKq : 0 < Kq) (hMs : 0 < Ms) (hdl : 0 < dl) :
    (Kq * us ^ 2 * Ms - dl) * (Ms + dl) - Kq * (us * Ms - 2 * dl) ^ 2 = (-dl) * Ms * (1 - Kq * us * (4 + us)) - (1 + 4 * Kq) * dl ^ 2 := by
  ring

end SiliconHydrogenChlorineEquilibriumSiclAnd
